import Mathlib

/-!
# Shear rate in a cylindrical oxide shell and its Eyring flow law

An oxide shell on a silicon cylinder flows radially outward as an incompressible viscous medium, with no axial motion. At radius r its velocity is kk/r, where the positive constant kk is the product of radius and radial velocity. The shear rate is the velocity divided by r, minus the derivative of the velocity with respect to r.

In the Eyring picture of the flow, hopping units jump forward and backward at the rates nu·exp(±ta·vol/(2·kt)) and contribute a shear strain ±gam per jump. Here ta is the shear stress, nu the jump rate in each direction at zero stress, vol the activation volume, and kt the Boltzmann constant times the temperature. The net shear rate is then 2·nu·gam·sinh(ta·vol/(2·kt)).
-/

open Real

namespace ShearRateInACylindricalOxide

/-- For the radial velocity kk/r, the shear rate at radius r is 2·kk/r². -/
theorem shear_rate_of_radial_flow (r kk : ℝ) (hr : 0 < r) (hkk : 0 < kk) :
    kk / r / r - deriv (fun r ↦ kk / r) r = 2 * kk / r ^ 2 := by
  have hder : HasDerivAt (fun r ↦ kk / r) _ r :=
    (hasDerivAt_const _ kk).fun_div (hasDerivAt_id' _) (by positivity)
  rw [hder.deriv]
  ring

/-- The derivative of the net Eyring shear rate with respect to the shear stress, taken at zero stress, is nu·gam·vol/kt. -/
theorem eyring_shear_rate_slope_at_zero_stress (nu gam vol kt : ℝ) (hnu : 0 < nu) (hgam : 0 < gam) (hvol : 0 < vol) (hkt : 0 < kt) :
    deriv (fun ta ↦ 2 * nu * gam * sinh (ta * vol / (2 * kt))) 0 = nu * gam * vol / kt := by
  have hder : HasDerivAt (fun ta ↦ 2 * nu * gam * sinh (ta * vol / (2 * kt))) _ 0 :=
    (((hasDerivAt_id' _).mul_const vol).div_const (2 * kt)).sinh.const_mul (2 * nu * gam)
  rw [hder.deriv]
  simp
  ring

end ShearRateInACylindricalOxide
